import Mathlib

/-!
# Charge frozen in by cooling: slope of the logarithm of the memory weight and two identities for 1/(1 + z)²

Charged defects at a Si–SiO₂ interface are created from an undepleted reservoir and removed independently at the rate λ = nn·exp(−En/(kk·T)). Here T is the absolute temperature, nn the rate prefactor, En the barrier energy and kk Boltzmann's constant. The temperature falls linearly in time at the cooling rate RR = −dT/dt. All these quantities are positive.

The final defect density remembers the equilibrium density at T with the memory weight w = (λ/RR)·exp(−Λ), where Λ is the integral of λ/RR over temperature from 0 to T. Hence d ln w/dT = d ln λ/dT − λ/RR.

With g = λ·kk·T²/(En·RR) and y = En/(kk·T), one has Λ = g·∫₀^∞ exp(−v)/(1 + v/y)² dv. The variable z stands for v/y, the integration variable divided by the reduced barrier.
-/

open Real

namespace ChargeFrozenInByCoolingSlope

/-- The temperature derivative of ln λ minus λ/RR, which is the expression for d ln w/dT, equals En/(kk·T²)·(1 − g), with g = λ·kk·T²/(En·RR). -/
theorem slope_of_log_memory_weight (T En kk nn RR : ℝ) (hT : 0 < T) (hEn : 0 < En) (hkk : 0 < kk) (hnn : 0 < nn)
    (hRR : 0 < RR) :
    deriv (fun T ↦ log (nn * exp ((-En) / (kk * T)))) T - nn * exp ((-En) / (kk * T)) / RR = En / (kk * T ^ 2) * (1 - nn * exp ((-En) / (kk * T)) * kk * T ^ 2 / (En * RR)) := by
  have hder : HasDerivAt (fun T ↦ log (nn * exp ((-En) / (kk * T)))) _ T :=
    (((hasDerivAt_const _ (-En)).fun_div ((hasDerivAt_id' _).const_mul kk) (by positivity)).exp.const_mul nn).log (by positivity)
  rw [hder.deriv]
  field_simp
  ring

/-- For z > 0, the factor 1/(1 + z)² minus its linear approximation 1 − 2z equals (3z² + 2z³)/(1 + z)². -/
theorem inverse_square_minus_linear_approximation (z : ℝ) (hz : 0 < z) :
    1 / (1 + z) ^ 2 - (1 - 2 * z) = (3 * z ^ 2 + 2 * z ^ 3) / (1 + z) ^ 2 := by
  field_simp
  ring

/-- For z > 0, the quadratic approximation 1 − 2z + 3z² minus the factor 1/(1 + z)² equals (4z³ + 3z⁴)/(1 + z)². -/
theorem quadratic_approximation_minus_inverse_square (z : ℝ) (hz : 0 < z) :
    1 - 2 * z + 3 * z ^ 2 - 1 / (1 + z) ^ 2 = (4 * z ^ 3 + 3 * z ^ 4) / (1 + z) ^ 2 := by
  field_simp
  ring

end ChargeFrozenInByCoolingSlope
